import Mathlib

/-!
# Ligand Area and Hydroxyl Limits on Metal Uptake from a Heteroleptic Precursor

A precursor pulse leaves metal atoms on an initially ligand-free surface. Retained ligands lie in one layer without overlap, so the metal density (atoms per unit area) is at most the reciprocal of the retained ligand area per metal atom, the area bound.

A1 and A2 are these areas for two adsorption routes, f the fraction of metal atoms on route 1. A precursor molecule has p ligands L and q ligands X, with footprints aL and aX. Per metal atom, n ligands leave as gas, u of them L; bfix is the area bound at u.

In the last two theorems, each lost ligand uses one of S initial hydroxyls per unit area, and a metal atom loses one or two ligands. B is the area retained after both losses, s the footprint of the ligand leaving second, b that of the one leaving first.
-/

open Real

namespace LigandAreaAndHydroxylLimitsOn

/-- The weighted mean of the area bounds of two routes, minus the area bound of their mixture, equals f(1 − f)(A1 − A2)² / (A1·A2·(f·A1 + (1 − f)·A2)). -/
theorem weighted_mean_of_area_bounds_sub_mixture_bound (A1 A2 f : ℝ) (hA1 : 0 < A1) (hA2 : 0 < A2) (hf : 0 < f)
    (hne : f * A1 + (1 - f) * A2 ≠ 0) (hne1 : A1 * A2 * (f * A1 + (1 - f) * A2) ≠ 0) :
    f / A1 + (1 - f) / A2 - 1 / (f * A1 + (1 - f) * A2) = f * (1 - f) * (A1 - A2) ^ 2 / (A1 * A2 * (f * A1 + (1 - f) * A2)) := by
  field_simp
  ring

/-- When one more L and one fewer X leave per metal atom, the relative change of the area bound is aL − aX divided by the new retained area. -/
theorem relative_change_of_area_bound_on_ligand_exchange (aL aX n p q u bfix : ℝ) (haL : 0 < aL) (haX : 0 < aX) (hn : 0 < n) (hp : 0 < p)
    (hq : 0 < q) (hu : 0 < u) (hne : (p - u) * aL + (q - n + u) * aX ≠ 0) (hne1 : bfix ≠ 0)
    (hne2 : (p - (u + 1)) * aL + (q - n + (u + 1)) * aX ≠ 0)
    (hne3 : (p - u) * aL + (q - n + u) * aX - (aL - aX) ≠ 0)
    (ebfix : bfix = 1 / ((p - u) * aL + (q - n + u) * aX)) :
    1 / ((p - (u + 1)) * aL + (q - n + (u + 1)) * aX) / bfix - 1 = (aL - aX) / ((p - u) * aL + (q - n + u) * aX - (aL - aX)) := by
  subst ebfix
  grind

/-- At a fixed total number n of lost ligands, the derivative of the area bound with respect to u is (aL − aX)·bfix². -/
theorem deriv_area_bound_at_fixed_total_loss (aL aX n p q u bfix : ℝ) (haL : 0 < aL) (haX : 0 < aX) (hn : 0 < n) (hp : 0 < p)
    (hq : 0 < q) (hu : 0 < u) (hne : (p - u) * aL + (q - n + u) * aX ≠ 0)
    (ebfix : bfix = 1 / ((p - u) * aL + (q - n + u) * aX)) :
    deriv (fun u ↦ 1 / ((p - u) * aL + (q - n + u) * aX)) u = (aL - aX) * bfix ^ 2 := by
  subst ebfix
  have hder : HasDerivAt (fun u ↦ 1 / ((p - u) * aL + (q - n + u) * aX)) _ u :=
    (hasDerivAt_const _ 1).fun_div ((((hasDerivAt_id' _).const_sub p).mul_const aL).fun_add (((hasDerivAt_id' _).const_add (q - n)).mul_const aX)) hne
  rw [hder.deriv]
  field_simp
  ring

/-- The densities of metal atoms with one and with two lost ligands, as they are when surface area and hydroxyls are both used up, add up to (1 + s·S)/(B + 2s). -/
theorem sum_of_densities_after_one_and_two_losses (B s S : ℝ) (hB : 0 < B) (hs : 0 < s) (hS : 0 < S) :
    (2 - B * S) / (B + 2 * s) + ((B + s) * S - 1) / (B + 2 * s) = (1 + s * S) / (B + 2 * s) := by
  ring

/-- With surface area and hydroxyls both used up, the total metal density when the ligand of footprint s leaves second, minus that for the opposite order, equals (b − s)(2 − B·S) / ((B + 2s)(B + 2b)). -/
theorem metal_density_difference_between_loss_orders (B b s S : ℝ) (hB : 0 < B) (hb : 0 < b) (hs : 0 < s) (hS : 0 < S) :
    (1 + s * S) / (B + 2 * s) - (1 + b * S) / (B + 2 * b) = (b - s) * (2 - B * S) / ((B + 2 * s) * (B + 2 * b)) := by
  field_simp
  ring

end LigandAreaAndHydroxylLimitsOn
